import Mathlib

/-!
# Dissipation in a constant field: calculus steps for solvable examples of the Kawasaki distribution

Classical particles start in equilibrium, and a constant field is switched on at time zero. The dissipation Ωₜ is the field's work in units of k_BT.

Harmonic well, no thermostat: ms is the mass, om the angular frequency, Fe the applied force, tt the time.

Free carriers, no thermostat: Ωₜ has a Gaussian density ρ with mean b and variance 2b; x1 is a value of Ωₜ.

Free carriers, Gaussian isokinetic thermostat: the n-component momentum vector has fixed length p₀ and is driven by a constant force G. Here th = |G|t/p₀ is the scaled time, u the initial cosine of the angle between momentum and G, ut that cosine at th, and Lf = cosh th + u sinh th. Ωₜ is n − 1 times the cosine's integral over scaled time.
-/

open Real

namespace DissipationInAConstantFieldCalculus

/-- For positive parameters and time, the mass times the time derivative of Fe (1 − cos(om·tt))/(ms·om²), the mean displacement along the force in the harmonic well, equals Fe sin(om·tt)/om, the mean momentum along the force. -/
theorem oscillator_mass_times_displacement_rate (ms Fe tt om : ℝ) (hms : 0 < ms) (hFe : 0 < Fe) (htt : 0 < tt) (hom : 0 < om) :
    ms * deriv (fun tt ↦ Fe * (1 - cos (om * tt)) / (ms * om ^ 2)) tt = Fe * sin (om * tt) / om := by
  have hder : HasDerivAt (fun tt ↦ Fe * (1 - cos (om * tt)) / (ms * om ^ 2)) _ tt :=
    ((((hasDerivAt_id' _).const_mul om).cos.const_sub 1).const_mul Fe).div_const (ms * om ^ 2)
  rw [hder.deriv]
  field_simp

/-- For positive x1 and b, subtracting x1 from the Gaussian exponent −(x1 − b)²/(4b) gives the same exponent evaluated at −x1. This is the equality of the exponents in e^(−x1) ρ(x1) = ρ(−x1). -/
theorem weighted_gaussian_exponent_eq_mirrored_exponent (x1 b : ℝ) (hx1 : 0 < x1) (hb : 0 < b) :
    (-x1) - (x1 - b) ^ 2 / (4 * b) = (-((-x1) - b) ^ 2) / (4 * b) := by
  field_simp
  ring

/-- For positive th and u, the cosine ut = (sinh th + u cosh th)/Lf satisfies the isokinetic equation of motion d(ut)/d(th) = 1 − ut². -/
theorem isokinetic_cosine_solves_equation_of_motion (th u Lf ut : ℝ) (hth : 0 < th) (hu : 0 < u) (eLf : Lf = cosh th + u * sinh th)
    (eut : ut = (sinh th + u * cosh th) / Lf) :
    deriv (fun th ↦ (sinh th + u * cosh th) / (cosh th + u * sinh th)) th = 1 - ut ^ 2 := by
  subst eut eLf
  have hder : HasDerivAt (fun th ↦ (sinh th + u * cosh th) / (cosh th + u * sinh th)) _ th :=
    ((hasDerivAt_id' _).sinh.fun_add ((hasDerivAt_id' _).cosh.const_mul u)).fun_div ((hasDerivAt_id' _).cosh.fun_add ((hasDerivAt_id' _).sinh.const_mul u)) (by positivity)
  rw [hder.deriv]
  field_simp

/-- For positive th and u, the derivative of ln Lf with respect to th is ut, the cosine along the forward isokinetic trajectory. -/
theorem deriv_log_eq_forward_cosine (th u Lf ut : ℝ) (hth : 0 < th) (hu : 0 < u) (eLf : Lf = cosh th + u * sinh th)
    (eut : ut = (sinh th + u * cosh th) / Lf) :
    deriv (fun th ↦ log (cosh th + u * sinh th)) th = ut := by
  subst eut eLf
  have hder : HasDerivAt (fun th ↦ log (cosh th + u * sinh th)) _ th :=
    ((hasDerivAt_id' _).cosh.fun_add ((hasDerivAt_id' _).sinh.const_mul u)).log (by positivity)
  rw [hder.deriv]
  ring

/-- For positive th and u with cosh th − u sinh th ≠ 0, the derivative of −ln(cosh th − u sinh th) with respect to th is (u cosh th − sinh th)/(cosh th − u sinh th). This is the expression for ut at −th, the cosine along the backward isokinetic trajectory. -/
theorem deriv_neg_log_eq_backward_cosine (th u : ℝ) (hth : 0 < th) (hu : 0 < u) (hne : cosh th - u * sinh th ≠ 0) :
    deriv (fun th ↦ -log (cosh th - u * sinh th)) th = (u * cosh th - sinh th) / (cosh th - u * sinh th) := by
  have hder : HasDerivAt (fun th ↦ -log (cosh th - u * sinh th)) _ th :=
    (((hasDerivAt_id' _).cosh.fun_sub ((hasDerivAt_id' _).sinh.const_mul u)).log hne).fun_neg
  rw [hder.deriv]
  ring

end DissipationInAConstantFieldCalculus
